import Mathlib

/-!
# Escape fraction of stannane against wall decomposition

Dilute stannane (SnH₄) forms on tin-covered liners of area A in a hydrogen-filled vessel of volume Vv. Each molecule is pumped away at rate Ss/Vv (Ss is the pumping speed) or decomposes, with probability gs per liner hit. At uniform density and Maxwellian mean speed u, the liners act as a second pump of speed Ww = gs·u·A/4. Nn counts the molecules present at time t = 0.

Alternatively, a molecule makes independent excursions between liner hits, of duration τ without pumping, each completed unpumped with probability ph = ⟨exp(−Ss·τ/Vv)⟩; ee = Ss·⟨τ⟩/Vv. The following results are taken as given. The escape fraction, the share pumped away, is (1−ph)/(1−(1−gs)·ph). Exponentially distributed durations give ph = 1/(1+ee). In a fully lined, collisionless sphere of radius Rr with diffuse thermal emission, excursion length ℓ and speed v are independent, with ⟨ℓ⟩ = 4Rr/3, ⟨ℓ²⟩ = 2Rr² and ⟨1/v²⟩/⟨1/v⟩² = 4/π.
-/

open Real

namespace EscapeFractionOfStannaneAgainstWall

/-- For t > 0, the number density n(t) = (Nn/Vv)·exp(−(Ss + Ww)·t/Vv) satisfies the source-free balance Vv·dn/dt = −(Ss + Ww)·n. -/
theorem exponential_decay_solves_source_free_balance (t Vv Ss Ww Nn : ℝ) (ht : 0 < t) (hVv : 0 < Vv) (hSs : 0 < Ss) (hWw : 0 < Ww)
    (hNn : 0 < Nn) :
    Vv * deriv (fun t ↦ Nn / Vv * exp ((-(Ss + Ww)) * t / Vv)) t = (-(Ss + Ww)) * Nn / Vv * exp ((-(Ss + Ww)) * t / Vv) := by
  have hder : HasDerivAt (fun t ↦ Nn / Vv * exp ((-(Ss + Ww)) * t / Vv)) _ t :=
    (((hasDerivAt_id' _).const_mul (-(Ss + Ww))).div_const Vv).exp.const_mul (Nn / Vv)
  rw [hder.deriv]
  field_simp

/-- The reciprocal escape fraction (1 − (1 − gs)·ph)/(1 − ph) equals 1 + gs·ph/(1 − ph), that is, one plus the ratio of the probabilities of decomposition and of pumping in one excursion. -/
theorem reciprocal_escape_fraction_eq_one_add_loss_ratio (gs ph : ℝ) (hgs : 0 < gs) (hph : 0 < ph) (hne : 1 - ph ≠ 0) :
    (1 - (1 - gs) * ph) / (1 - ph) = 1 + gs * ph / (1 - ph) := by
  field_simp
  ring

/-- The reciprocal escape fraction (1 − (1 − gs)·ph)/(1 − ph) equals the probability 1 − gs of surviving a hit plus the ratio gs/(1 − ph). -/
theorem reciprocal_escape_fraction_eq_hit_survival_add_ratio (gs ph : ℝ) (hgs : 0 < gs) (hph : 0 < ph) (hne : 1 - ph ≠ 0) :
    (1 - (1 - gs) * ph) / (1 - ph) = 1 - gs + gs / (1 - ph) := by
  field_simp
  ring

/-- For the collisionless sphere, the expression 2Rr²·(4/π)/(4Rr/3)² for ⟨τ²⟩/⟨τ⟩² equals 9/(2π), whatever the radius. -/
theorem collisionless_sphere_duration_moment_ratio (Rr : ℝ) (hRr : 0 < Rr) :
    2 * Rr ^ 2 * (4 / π) / (4 * Rr / 3) ^ 2 = 9 / (2 * π) := by
  field_simp
  ring

/-- With ph = 1/(1 + ee), the value for exponentially distributed excursion durations, the reciprocal escape fraction 1 − gs + gs/(1 − ph) equals 1 + gs/ee. -/
theorem reciprocal_escape_fraction_for_exponential_durations (ee gs : ℝ) (hee : 0 < ee) (hgs : 0 < gs) (hne : 1 - 1 / (1 + ee) ≠ 0) :
    1 - gs + gs / (1 - 1 / (1 + ee)) = 1 + gs / ee := by
  grind

end EscapeFractionOfStannaneAgainstWall
